import Mathlib

/-!
# Reactive sputtering: steady-state coverages and slope of the oxygen uptake

A metal target of area At is sputtered in O₂ by a uniform ion flux j, and the material spreads uniformly over an unsputtered collector of area Ac. Each ion removes on average Ym metal atoms from metal or Yc compound units (one oxygen per metal atom) from compound. An arriving unit gives its character to the one site it covers. G is the flux of O₂ molecules onto the surfaces; on metal a molecule sticks with probability al and converts two metal sites, on compound it returns to the gas. The compound-covered fractions are tt on the target and tc on the collector.

Further, r = Ym/Yc, a = Ac/At and x = 2·al·G/(j·Yc). The steady-state O₂ uptake of both surfaces, in molecules per time divided by j·Yc·At/2, has the derivative with respect to x: 1/(1+x)² + a·r·(r − a·x²)/(r + (1+a)·x + a·x²)².
-/

open Real

namespace ReactiveSputteringSteadyStateCoveragesAnd

/-- At the target coverage tt = 2·al·G/(2·al·G + j·Yc), oxygen converts metal sites to compound at the same rate per area as sputtering removes compound. -/
theorem target_coverage_balances_oxidation_and_sputtering (G j Yc al tt : ℝ) (hG : 0 < G) (hj : 0 < j) (hYc : 0 < Yc) (hal : 0 < al)
    (ett : tt = 2 * al * G / (2 * al * G + j * Yc)) :
    2 * al * G * (1 - tt) = j * Yc * tt := by
  subst ett
  field_simp
  ring

/-- With the target at its coverage tt, the stated collector coverage tc makes the rate at which collector sites turn from metal to compound equal to the rate at which they turn back to metal. -/
theorem collector_coverage_balances_compound_and_metal_formation (G j Yc Ym At Ac al tt tc : ℝ) (hG : 0 < G) (hj : 0 < j) (hYc : 0 < Yc) (hYm : 0 < Ym)
    (hAt : 0 < At) (hAc : 0 < Ac) (hal : 0 < al)
    (hne : j * Yc * tt * At + 2 * al * G * Ac + j * Ym * (1 - tt) * At ≠ 0)
    (ett : tt = 2 * al * G / (2 * al * G + j * Yc))
    (etc : tc = (j * Yc * tt * At + 2 * al * G * Ac) / (j * Yc * tt * At + 2 * al * G * Ac + j * Ym * (1 - tt) * At)) :
    (j * Yc * tt * At + 2 * al * G * Ac) * (1 - tc) = j * Ym * (1 - tt) * At * tc := by
  subst etc ett
  grind

/-- At x = 0, the expression for the slope of the scaled oxygen uptake has the value 1 + a, whatever the yield ratio r. -/
theorem uptake_slope_at_zero_oxygen_flux (r a : ℝ) (hr : 0 < r) (ha : 0 < a) (hne : (1 + 0) ^ 2 ≠ 0)
    (hne1 : (r + (1 + a) * 0 + a * 0 ^ 2) ^ 2 ≠ 0) :
    1 / (1 + 0) ^ 2 + a * r * (r - a * 0 ^ 2) / (r + (1 + a) * 0 + a * 0 ^ 2) ^ 2 = 1 + a := by
  field_simp
  ring

/-- For equal metal and compound yields (r = 1), the expression for the slope of the scaled oxygen uptake reduces to (1 + a + 2·a·x)/((1 + x)²·(1 + a·x)²). -/
theorem uptake_slope_for_equal_yields (x a : ℝ) (hx : 0 < x) (ha : 0 < a) :
    1 / (1 + x) ^ 2 + a * 1 * (1 - a * x ^ 2) / (1 + (1 + a) * x + a * x ^ 2) ^ 2 = (1 + a + 2 * a * x) / ((1 + x) ^ 2 * (1 + a * x) ^ 2) := by
  field_simp
  ring

end ReactiveSputteringSteadyStateCoveragesAnd
